import Mathlib

/-!
# Heat conduction in a plasma channel: line-source weight and a wall condition for the ring

Gas in a circular channel is heated uniformly and cooled in steady state by conduction to an isothermal wall. The Kirchhoff potential, the conductivity integrated from the wall temperature to the local temperature, vanishes at the wall. For a straight channel, its axis value is the integral of the heat source weighted by w(u) = ln(a/u)/(2π), where a is the channel radius and u the distance from the axis.

For a channel bent into a ring, the scaled potential is expanded in the ratio of channel radius to ring radius, and each order must vanish at the wall. With cross-section coordinates x, y in units of the channel radius and ρ² = x² + y², the wall is x = cos p, y = sin p, where p is the polar angle.
-/

open Real

namespace HeatConductionInAPlasmaChannel

/-- The weight w(u) = ln(a/u)/(2π) satisfies −2πu·dw/du = 1 for a > 0 and u > 0: its outward flux through a circle of radius u around the axis is one. -/
theorem line_source_weight_has_unit_flux (a u : ℝ) (ha : 0 < a) (hu : 0 < u) :
    (-2) * π * u * deriv (fun u ↦ log (a / u) / (2 * π)) u = 1 := by
  have hder : HasDerivAt (fun u ↦ log (a / u) / (2 * π)) _ u :=
    (((hasDerivAt_const _ a).fun_div (hasDerivAt_id' _) (by positivity)).log (by positivity)).div_const (2 * π)
  rw [hder.deriv]
  field_simp
  ring

/-- At the wall point x = cos p, y = sin p with p > 0, adding the polynomial (ρ² − 1)/16 − 3(ρ⁴ − 1)/32 − 5(ρ² − 1)(x² − y²)/48 to 1 gives 1, so the polynomial vanishes there. -/
theorem ring_correction_polynomial_vanishes_on_wall (p : ℝ) (hp : 0 < p) :
    1 + (((cos p) ^ 2 + (sin p) ^ 2 - 1) / 16 - 3 * (((cos p) ^ 2 + (sin p) ^ 2) ^ 2 - 1) / 32 - 5 * ((cos p) ^ 2 + (sin p) ^ 2 - 1) * ((cos p) ^ 2 - (sin p) ^ 2) / 48) = 1 := by
  norm_num

end HeatConductionInAPlasmaChannel
